import Mathlib

/-!
# Apparent activation energy in a Kissinger plot with a shifted-temperature rate law

A material crystallises while heated at constant rate q = dT/dt > 0, starting below T₀ with crystallised fraction x = 0. The fraction obeys dx/dt = K(T)(1 − x), with K = K₀ exp[−B/(T − T₀)] above the temperature T₀ and K = 0 below it; K₀, B and T₀ are positive. The rate dx/dt is largest at the temperature T_p. The apparent activation energy is E = −k d ln(q/T_p²)/d(1/T_p), with k Boltzmann's constant. The theorems concern the reduced energy E/(kB), written with th = T₀/B and yv = B/(T_p − T₀). The reduced heating rate Q = q/(K₀B) satisfies ln Q = −yv − 2 ln yv.
-/

open Real

namespace ApparentActivationEnergyInAKissinger

/-- The reduced apparent energy (1 + th·yv)² + 2·th·(1 + th·yv) equals a quadratic polynomial in yv with coefficients th², 2·th·(1 + th) and 1 + 2·th. -/
theorem reduced_energy_expanded_in_powers_of_yv (th yv : ℝ) (hth : 0 < th) (hyv : 0 < yv) :
    (1 + th * yv) ^ 2 + 2 * th * (1 + th * yv) = th ^ 2 * yv ^ 2 + 2 * th * (1 + th) * yv + 1 + 2 * th := by
  ring

/-- The reduced apparent energy, regrouped in powers of th, has the constant term 1, the linear coefficient 2(1 + yv) and the quadratic coefficient yv(yv + 2). -/
theorem reduced_energy_regrouped_in_powers_of_th (th yv : ℝ) (hth : 0 < th) (hyv : 0 < yv) :
    th ^ 2 * yv ^ 2 + 2 * th * (1 + th) * yv + 1 + 2 * th = 1 + 2 * (1 + yv) * th + yv * (yv + 2) * th ^ 2 := by
  ring

end ApparentActivationEnergyInAKissinger
